import Mathlib

/-!
# Two electrons in a driven harmonic dot: different initial states with the same current

Two electrons in a planar harmonic dot repel harmonically (units ħ=m=e=1). The electric field f0·(cos(w·t), sin(w·t)) drives them, t being time. The centre-of-mass and relative coordinates (r₁±r₂)/√2 have frequencies wp and wm, and ground-state variances cp=1/(2wp) and cm2=1/(2wm) per Cartesian component; ss=(cp+cm2)/2 is the density's variance per component.

A second Gaussian state has variances cp+eta and cm2−eta, hence the same density; etad is the time derivative of eta. To keep its current equal to that of the driven ground state, a compensating potential ½·us·|r−r_c|² is added about the density's centre r_c. Each variance q is taken to obey q″ = (q′²+1)/(2q) − 2(ω²+us)q, with ω=wp or wm and primes denoting time derivatives; accp and accm are the respective right sides.
-/

open Real

namespace TwoElectronsInADrivenHarmonic

/-- The vector potential difference ΔA_y = 2·f0·(1 − cos(w·t))/w between the two helicities of the drive gives the electric field difference −∂ΔA_y/∂t = −2·f0·sin(w·t). -/
theorem field_difference_under_helicity_reversal (t w f0 : ℝ) (hw : 0 < w) (hf0 : 0 < f0) :
    -deriv (fun t ↦ 2 * f0 * (1 - cos (w * t)) / w) t = (-2) * f0 * sin (w * t) := by
  have hder : HasDerivAt (fun t ↦ 2 * f0 * (1 - cos (w * t)) / w) _ t :=
    ((((hasDerivAt_id' _).const_mul w).cos.const_sub 1).const_mul (2 * f0)).div_const w
  rw [hder.deriv]
  field_simp

/-- With the stated choice of the compensating strength us, the equations of motion give the centre-of-mass variance cp + eta and the relative variance cm2 − eta opposite second time derivatives. -/
theorem compensating_potential_makes_variance_accelerations_opposite (eta etad wp wm cm2 cp ss us accm accp : ℝ) (hwp : 0 < wp) (hwm : 0 < wm)
    (hne : cp + eta ≠ 0) (hne1 : cm2 - eta ≠ 0) (hne2 : 2 * (cm2 - eta) ≠ 0)
    (hne3 : 2 * (cp + eta) ≠ 0) (ecm2 : cm2 = 1 / (2 * wm)) (ecp : cp = 1 / (2 * wp))
    (ess : ss = (cp + cm2) / 2)
    (eus : us = ((etad ^ 2 + 1) / 4 * (1 / (cp + eta) + 1 / (cm2 - eta)) - wp ^ 2 * (cp + eta) - wm ^ 2 * (cm2 - eta)) / (2 * ss))
    (eaccm : accm = (etad ^ 2 + 1) / (2 * (cm2 - eta)) - 2 * (wm ^ 2 + us) * (cm2 - eta))
    (eaccp : accp = (etad ^ 2 + 1) / (2 * (cp + eta)) - 2 * (wp ^ 2 + us) * (cp + eta)) :
    accp = -accm := by
  subst eaccp eaccm eus ess ecp ecm2
  grind

/-- With etad = 0, the derivative of the compensating strength us with respect to the variance shift eta, at eta = 0, is −(wp² − wm²)/ss. -/
theorem compensating_strength_slope_at_ground_state (wp wm cm2 cp ss : ℝ) (hwp : 0 < wp) (hwm : 0 < wm) (hne : 1 / (2 * wp) + 0 ≠ 0)
    (hne1 : 1 / (2 * wm) - 0 ≠ 0) (ecm2 : cm2 = 1 / (2 * wm)) (ecp : cp = 1 / (2 * wp))
    (ess : ss = (cp + cm2) / 2) :
    deriv (fun eta ↦ ((0 ^ 2 + 1) / 4 * (1 / (1 / (2 * wp) + eta) + 1 / (1 / (2 * wm) - eta)) - wp ^ 2 * (1 / (2 * wp) + eta) - wm ^ 2 * (1 / (2 * wm) - eta)) / (2 * ((1 / (2 * wp) + 1 / (2 * wm)) / 2))) 0 = (-(wp ^ 2 - wm ^ 2)) / ss := by
  subst ess ecp ecm2
  have hder : HasDerivAt (fun eta ↦ ((0 ^ 2 + 1) / 4 * (1 / (1 / (2 * wp) + eta) + 1 / (1 / (2 * wm) - eta)) - wp ^ 2 * (1 / (2 * wp) + eta) - wm ^ 2 * (1 / (2 * wm) - eta)) / (2 * ((1 / (2 * wp) + 1 / (2 * wm)) / 2))) _ 0 :=
    ((((((hasDerivAt_const _ 1).fun_div ((hasDerivAt_id' _).const_add (1 / (2 * wp))) (by positivity)).fun_add ((hasDerivAt_const _ 1).fun_div ((hasDerivAt_id' _).const_sub (1 / (2 * wm))) (by positivity))).const_mul ((0 ^ 2 + 1) / 4)).fun_sub (((hasDerivAt_id' _).const_add (1 / (2 * wp))).const_mul (wp ^ 2))).fun_sub (((hasDerivAt_id' _).const_sub (1 / (2 * wm))).const_mul (wm ^ 2))).div_const (2 * ((1 / (2 * wp) + 1 / (2 * wm)) / 2))
  rw [hder.deriv]
  field_simp
  ring

/-- In the ground state, the ratio of the centre-of-mass variance cp to the density's variance ss is 2·wm/(wp + wm). -/
theorem centre_of_mass_to_density_variance_ratio (wp wm cp cm2 ss : ℝ) (hwp : 0 < wp) (hwm : 0 < wm) (ecp : cp = 1 / (2 * wp))
    (ecm2 : cm2 = 1 / (2 * wm)) (ess : ss = (cp + cm2) / 2) :
    cp / ss = 2 * wm / (wp + wm) := by
  subst ess ecm2 ecp
  field_simp
  ring

end TwoElectronsInADrivenHarmonic
